import Mathlib

/-!
# Sidewall diffusion and growth rate of a GaAs nanowire

A cylindrical GaAs nanowire of fixed radius R and length l grows under a droplet in equilibrium with its top. Gallium supply, direct and via the sidewall, sets the rate. Sidewall adatoms do not interact; they diffuse with coefficient dd, desorb after mean time tau, and neither incorporate there nor cross the base. Their profile over height z is steady; js is the number captured per sidewall area and time.

The driving force per GaAs pair, divided by kT, is ss for bulk growth and x = ss − q for the wire, with q = 2Ωγ/(R kT), pair volume Ω and sidewall energy per area γ; b = 1 − exp(−x). With R_d the radius at which both supply routes contribute equally, ee = 2Ωγ/(R_d kT). The scaled growth rate is dl/dt divided by Ω times the direct gallium capture per top area and time.
-/

open Real

namespace SidewallDiffusionAndGrowthRateOf

/-- The given sidewall adatom density profile has zero slope with respect to height at the wire base, z = 0. -/
theorem adatom_density_gradient_zero_at_base (l dd tau js b : ℝ) (hl : 0 < l) (hdd : 0 < dd) (htau : 0 < tau) (hjs : 0 < js)
    (hb : 0 < b) :
    deriv (fun z ↦ js * tau * (1 - b * cosh (z / √(dd * tau)) / cosh (l / √(dd * tau)))) 0 = 0 := by
  have hder : HasDerivAt (fun z ↦ js * tau * (1 - b * cosh (z / √(dd * tau)) / cosh (l / √(dd * tau)))) _ 0 :=
    (((((hasDerivAt_id' _).div_const (√(dd * tau))).cosh.const_mul b).div_const (cosh (l / √(dd * tau)))).const_sub 1).const_mul (js * tau)
  rw [hder.deriv]
  norm_num

/-- At the wire top, z = l, the given adatom density profile takes the value js · tau · (1 − b). -/
theorem adatom_density_at_wire_top (l dd tau js b : ℝ) (hl : 0 < l) (hdd : 0 < dd) (htau : 0 < tau) (hjs : 0 < js)
    (hb : 0 < b) :
    js * tau * (1 - b * cosh (l / √(dd * tau)) / cosh (l / √(dd * tau))) = js * tau * (1 - b) := by
  field_simp

/-- The derivative of the scaled growth rate with respect to q, the scaled inverse radius, at fixed ss and ee equals exp(q − ss) · (exp(ss − q) − 1 − ee − q) / ee. -/
theorem deriv_scaled_growth_rate_wrt_inverse_radius (q ss ee : ℝ) (hq : 0 < q) (hss : 0 < ss) (hee : 0 < ee) :
    deriv (fun q ↦ (1 + q / ee) * (1 - exp (q - ss))) q = exp (q - ss) * (exp (ss - q) - 1 - ee - q) / ee := by
  have hder : HasDerivAt (fun q ↦ (1 + q / ee) * (1 - exp (q - ss))) _ q :=
    (((hasDerivAt_id' _).div_const ee).const_add 1).fun_mul (((hasDerivAt_id' _).sub_const ss).exp.const_sub 1)
  rw [hder.deriv]
  simp only [Real.exp_add, Real.exp_sub, Real.exp_neg]
  field_simp
  ring

/-- The derivative of the scaled growth rate with respect to the wire's scaled driving force x, at fixed ss and ee, equals 1 + ss/ee at x = 0. -/
theorem deriv_scaled_growth_rate_at_zero_driving_force (ss ee : ℝ) (hss : 0 < ss) (hee : 0 < ee) :
    deriv (fun x ↦ (1 + (ss - x) / ee) * (1 - exp (-x))) 0 = 1 + ss / ee := by
  have hder : HasDerivAt (fun x ↦ (1 + (ss - x) / ee) * (1 - exp (-x))) _ 0 :=
    ((((hasDerivAt_id' _).const_sub ss).div_const ee).const_add 1).fun_mul ((hasDerivAt_id' _).fun_neg.exp.const_sub 1)
  rw [hder.deriv]
  norm_num

end SidewallDiffusionAndGrowthRateOf
